import Mathlib

/-!
# Outgassing from a flat spectrum of binding energies: attempt frequency and high temperature

Water desorbs from a purged wall. Initially N₀ molecules per area are spread uniformly over binding energies E from E₁ to E₂. Each leaves independently by a first-order step with lifetime τ(E) = exp(E/kT)/ν, without readsorption. The temperature T is constant, all sites share the attempt frequency ν, and k is Boltzmann's constant. With τ₁ = τ(E₁), τ₂ = τ(E₂) and Λ = (E₂−E₁)/kT, the rate per area at time t is R = (N₀/(Λt))·[exp(−t/τ₂) − exp(−t/τ₁)].

In the first theorem, v = t/τ₁ and q = τ₁/τ₂, so vq = t/τ₂. At fixed time, temperature and energies, v is proportional to ν. In the second, w = νt and d = E/kT, so w·exp(−d)·exp(−w·exp(−d)) is t times the desorption rate per initially adsorbed molecule on sites of energy E. The point d = 0 is the formal high-temperature limit.
-/

open Real

namespace OutgassingFromAFlatSpectrumOf

/-- For positive v and q with exp(−vq) − exp(−v) ≠ 0, v times the v-derivative of the logarithm of this bracket equals [v·exp(−v) − vq·exp(−vq)]/[exp(−vq) − exp(−v)]. This is the sensitivity ∂ln R/∂ln ν of the outgassing rate to the attempt frequency. -/
theorem rate_sensitivity_to_attempt_frequency (v q : ℝ) (hv : 0 < v) (hq : 0 < q) (hne : exp ((-v) * q) - exp (-v) ≠ 0) :
    v * deriv (fun v ↦ log (exp ((-v) * q) - exp (-v))) v = (v * exp (-v) - v * q * exp ((-v) * q)) / (exp ((-v) * q) - exp (-v)) := by
  have hder : HasDerivAt (fun v ↦ log (exp ((-v) * q) - exp (-v))) _ v :=
    (((hasDerivAt_id' _).fun_neg.mul_const q).exp.fun_sub (hasDerivAt_id' _).fun_neg.exp).log hne
  rw [hder.deriv]
  ring

/-- At fixed w = νt > 0, the scaled desorption rate w·exp(−d)·exp(−w·exp(−d)) of sites of one energy has the derivative (w − 1)·w·exp(−w) with respect to d = E/kT at d = 0. -/
theorem single_energy_rate_first_order_coefficient_at_high_temperature (w : ℝ) (hw : 0 < w) :
    deriv (fun d ↦ w * exp (-d) * exp ((-w) * exp (-d))) 0 = (w - 1) * w * exp (-w) := by
  have hder : HasDerivAt (fun d ↦ w * exp (-d) * exp ((-w) * exp (-d))) _ 0 :=
    ((hasDerivAt_id' _).fun_neg.exp.const_mul w).fun_mul ((hasDerivAt_id' _).fun_neg.exp.const_mul (-w)).exp
  rw [hder.deriv]
  simp
  ring

end OutgassingFromAFlatSpectrumOf
